import Mathlib

/-!
# No slip at the substrate under a decaying ripple on a viscous layer

An incompressible Newtonian liquid layer of mean thickness h lies on a rigid substrate at z = 0. Its surface carries a shallow sinusoidal ripple of wavenumber k, which decays under uniform surface tension in Stokes flow, without inertia or gravity. In the theorems, s = kz is the dimensionless height above the substrate and q = kh > 0 is the dimensionless layer thickness. The vertical velocity is W cos kx and the horizontal velocity is U sin kx, with U = −dW/ds by continuity. The profile is taken as given: W = C f(s), where C is a velocity independent of s and

f(s) = (cosh q + q sinh q)(sinh s − s cosh s) + q cosh q · s sinh s.

The theorems check the two boundary conditions on f at the substrate, s = 0.
-/

open Real

namespace NoSlipAtTheSubstrateUnder

/-- The vertical velocity profile f is zero at the substrate, s = 0. -/
theorem vertical_velocity_vanishes_at_substrate (q : ℝ) (hq : 0 < q) :
    (cosh q + q * sinh q) * (sinh 0 - 0 * cosh 0) + q * cosh q * 0 * sinh 0 = 0 := by
  norm_num

/-- The derivative df/ds of the vertical velocity profile is zero at s = 0. By continuity, this is the condition of zero horizontal velocity at the substrate. -/
theorem vertical_velocity_slope_vanishes_at_substrate (q : ℝ) (hq : 0 < q) :
    deriv (fun s ↦ (cosh q + q * sinh q) * (sinh s - s * cosh s) + q * cosh q * s * sinh s) 0 = 0 := by
  have hder : HasDerivAt (fun s ↦ (cosh q + q * sinh q) * (sinh s - s * cosh s) + q * cosh q * s * sinh s) _ 0 :=
    (((hasDerivAt_id' _).sinh.fun_sub ((hasDerivAt_id' _).fun_mul (hasDerivAt_id' _).cosh)).const_mul (cosh q + q * sinh q)).fun_add (((hasDerivAt_id' _).const_mul (q * cosh q)).fun_mul (hasDerivAt_id' _).sinh)
  rw [hder.deriv]
  norm_num

end NoSlipAtTheSubstrateUnder
